import Mathlib

/-!
# H₂⁺: separating the kinetic energy, and the two forms of the diagonal correction

H₂⁺ consists of two protons at X₁, X₂ and an electron at x, treated nonrelativistically in atomic units; m is the proton mass in electron masses. The coordinates are the centre of mass C = (mX₁ + mX₂ + x)/(2m + 1), R = X₂ − X₁ and r = x − (X₁ + X₂)/2. The theorems are algebraic identities for one Cartesian component, with the chain rule taken as given.

In the first, the real numbers p, s, t stand for the momenta conjugate to C, R, r.

In the second, s = ∂φ/∂Rᵢ and t = ∂φ/∂rᵢ, where φ(r; R) is the real, normalised electronic ground state for clamped protons. The diagonal correction to the Born–Oppenheimer potential is w/m, with w = ‖∇_R φ‖² + ‖∇_r φ‖²/4 and norms taken over r.
-/

open Real

namespace HSeparatingTheKineticEnergyAnd

/-- For m > 0, the kinetic energy of two protons with momenta mp/(2m + 1) ∓ s − t/2 and an electron with momentum p/(2m + 1) + t is the sum of the centre-of-mass term p²/(2(2m + 1)), the relative nuclear term s²/m, the recoil term t²/(4m) and the electronic term t²/2. No mixed terms remain. -/
theorem kinetic_energy_separates_without_cross_terms (m p s t : ℝ) (hm : 0 < m) :
    (m * p / (2 * m + 1) - s - t / 2) ^ 2 / (2 * m) + (m * p / (2 * m + 1) + s - t / 2) ^ 2 / (2 * m) + (p / (2 * m + 1) + t) ^ 2 / 2 = p ^ 2 / (2 * (2 * m + 1)) + s ^ 2 / m + t ^ 2 / (4 * m) + t ^ 2 / 2 := by
  field_simp
  ring

/-- Half the sum of the squares of −s − t/2 and s − t/2, the derivatives of φ with respect to the two proton positions, equals s² + t²/4, the contribution of one Cartesian component to the integrand of w. -/
theorem diagonal_correction_integrand_two_forms_agree (s t : ℝ) :
    (((-s) - t / 2) ^ 2 + (s - t / 2) ^ 2) / 2 = s ^ 2 + t ^ 2 / 4 := by
  ring

end HSeparatingTheKineticEnergyAnd
